import Mathlib

/-!
# Backscattering flow and the weak-coupling spin gap of the half-filled Hubbard chain

In the half-filled Hubbard chain (one electron per site, hopping t > 0, on-site interaction U), the bare dimensionless backscattering strength is U/(2πt) to first order. Renormalisation lowers the energy cutoff as exp(−l). The running strength y is assumed to obey the one-loop flow dy/dl = (2−2K)y, where spin-rotation symmetry fixes the spin Luttinger parameter to K = 1+y/2 at first order. In the expression y/(1+y·l), y instead denotes the starting value at l = 0. Positive y means repulsion.

For attraction (U < 0), x is minus the running strength, with assumed flow dx/dl = β(x) = x² − b2·x³ + b3·x⁴ + …, so −b2 and b3 are the two-loop and three-loop coefficients. The weak-coupling spin gap is taken as Δ₀ = W·√us·exp(−1/us), where us = |U|/(2πt) and W is an energy proportional to t.
-/

open Real

namespace BackscatteringFlowAndTheWeakCoupling

/-- For a running strength y > 0, inserting K = 1 + y/2 into the one-loop flow rate (2 − 2K)y gives −y². -/
theorem spin_symmetry_reduces_flow_rate_to_minus_y_squared (y : ℝ) (hy : 0 < y) :
    (2 - 2 * (1 + y / 2)) * y = -y ^ 2 := by
  ring

/-- For a repulsive starting value y > 0 and for l > 0, the running strength y/(1 + y·l) solves the one-loop flow equation: its derivative with respect to l equals minus its square. -/
theorem repulsive_running_coupling_solves_one_loop_flow (y l : ℝ) (hy : 0 < y) (hl : 0 < l) :
    deriv (fun l ↦ y / (1 + y * l)) l = -(y / (1 + y * l)) ^ 2 := by
  have hder : HasDerivAt (fun l ↦ y / (1 + y * l)) _ l :=
    (hasDerivAt_const _ y).fun_div (((hasDerivAt_id' _).const_mul y).const_add 1) (by positivity)
  rw [hder.deriv]
  field_simp
  ring

/-- The function 1/(1 − b2·x + b3·x²), which multiplies 1/x² in 1/β(x) when β is kept to three loops, has derivative b2 with respect to x at x = 0. -/
theorem inverse_beta_factor_has_slope_b2_at_zero (b2 b3 : ℝ) (hne : 1 - b2 * 0 + b3 * 0 ^ 2 ≠ 0) :
    deriv (fun x ↦ 1 / (1 - b2 * x + b3 * x ^ 2)) 0 = b2 := by
  have hder : HasDerivAt (fun x ↦ 1 / (1 - b2 * x + b3 * x ^ 2)) _ 0 :=
    (hasDerivAt_const _ 1).fun_div ((((hasDerivAt_id' _).const_mul b2).const_sub 1).fun_add (((hasDerivAt_id' _).fun_pow 2).const_mul b3)) (by positivity)
  rw [hder.deriv]
  ring

/-- For us > 0, us times the derivative of ln(Δ₀/W) = ln(√us·exp(−1/us)) with respect to us equals 1/us + 1/2. -/
theorem logarithmic_sensitivity_of_weak_coupling_gap (us : ℝ) (hus : 0 < us) :
    us * deriv (fun us ↦ log (√us * exp ((-1) / us))) us = 1 / us + 1 / 2 := by
  have hder : HasDerivAt (fun us ↦ log (√us * exp ((-1) / us))) _ us :=
    (((hasDerivAt_id' _).sqrt (by positivity)).fun_mul ((hasDerivAt_const _ (-1)).fun_div (hasDerivAt_id' _) (by positivity)).exp).log (by positivity)
  rw [hder.deriv]
  field_simp
  rw [Real.sq_sqrt (by positivity)]
  ring

end BackscatteringFlowAndTheWeakCoupling
